import Mathlib

/-!
# Transit time and the reciprocal-current plot of a bipolar transistor

A bipolar transistor below high injection, at fixed temperature, has collector current i0·exp(V/v0), with V the internal base–emitter voltage, i0 the saturation current and v0 the thermal voltage. Its stored charge is this current times the constant transit time tF. Without dc base current, the delay 1/(2π fT), with fT the cutoff frequency, is taken as tF + (rE + rC)·cC + (cE + cC)/g. Here rE, rC are the emitter and collector lead resistances, cE, cC the base–emitter and base–collector junction capacitances, and g the transconductance.

Against reciprocal collector current, the delay has intercept a = tF + (rE + rC)·cC and slope sl = v0·(cE + cC). In the stored-charge theorem alone, a means V. x and z are two collector currents; d is a capacitance. For bias-dependent cE, q is the reciprocal current, Vb the value of V, cV = c0 + c1·Vb + c2·Vb² replaces cE, and tq is the delay.
-/

open Real

namespace TransitTimeAndTheReciprocalCurrent

/-- The derivative of the stored charge with respect to the base–emitter voltage equals the stored charge divided by the thermal voltage. -/
theorem deriv_stored_charge_eq_charge_div_thermal_voltage (tF a i0 v0 : ℝ) (htF : 0 < tF) (ha : 0 < a) (hi0 : 0 < i0) (hv0 : 0 < v0) :
    deriv (fun a ↦ tF * i0 * exp (a / v0)) a = tF * i0 * exp (a / v0) / v0 := by
  have hder : HasDerivAt (fun a ↦ tF * i0 * exp (a / v0)) _ a :=
    ((hasDerivAt_id' _).div_const v0).exp.const_mul (tF * i0)
  rw [hder.deriv]
  ring

/-- For delays on a straight line in reciprocal collector current, the values at two different currents give the slope of the line. -/
theorem slope_from_two_delays (x z a sl : ℝ) (hx : 0 < x) (hz : 0 < z) (ha : 0 < a) (hsl : 0 < sl) (hne : z - x ≠ 0) :
    x * z * (a + sl / x - (a + sl / z)) / (z - x) = sl := by
  field_simp
  ring

/-- For delays on a straight line in reciprocal collector current, the values at two different currents give the intercept of the line. -/
theorem intercept_from_two_delays (x z a sl : ℝ) (hx : 0 < x) (hz : 0 < z) (ha : 0 < a) (hsl : 0 < sl) (hne : z - x ≠ 0) :
    (z * (a + sl / z) - x * (a + sl / x)) / (z - x) = a := by
  field_simp
  ring

/-- Moving a capacitance d from the emitter junction to the collector junction and shortening the transit time by (rE + rC)·d leaves the delay unchanged at any given transconductance. -/
theorem delay_unchanged_by_capacitance_shift (g tF cE cC rE rC d : ℝ) (hg : 0 < g) (htF : 0 < tF) (hcE : 0 < cE) (hcC : 0 < cC)
    (hrE : 0 < rE) (hrC : 0 < rC) (hd : 0 < d) :
    tF - (rE + rC) * d + (rE + rC) * (cC + d) + (cE - d + (cC + d)) / g = tF + (rE + rC) * cC + (cE + cC) / g := by
  ring

/-- If the emitter junction capacitance is quadratic in the base–emitter voltage, the tangent to the delay plot at q has the intercept a plus v0²·q times the derivative of that capacitance with respect to the voltage. -/
theorem tangent_intercept_for_quadratic_emitter_capacitance (cC a q i0 v0 c0 c1 c2 Vb cV tq : ℝ) (hcC : 0 < cC) (ha : 0 < a) (hq : 0 < q)
    (hi0 : 0 < i0) (hv0 : 0 < v0) (hc0 : 0 < c0) (hc1 : 0 < c1) (hc2 : 0 < c2)
    (eVb : Vb = (-v0) * log (q * i0)) (ecV : cV = c0 + c1 * Vb + c2 * Vb ^ 2)
    (etq : tq = a + v0 * q * (cV + cC)) :
    tq - q * deriv (fun q ↦ a + v0 * q * (c0 + c1 * ((-v0) * log (q * i0)) + c2 * ((-v0) * log (q * i0)) ^ 2 + cC)) q = a + v0 ^ 2 * q * (c1 + 2 * c2 * Vb) := by
  subst etq ecV eVb
  have hder : HasDerivAt (fun q ↦ a + v0 * q * (c0 + c1 * ((-v0) * log (q * i0)) + c2 * ((-v0) * log (q * i0)) ^ 2 + cC)) _ q :=
    (((hasDerivAt_id' _).const_mul v0).fun_mul ((((((((hasDerivAt_id' _).mul_const i0).log (by positivity)).const_mul (-v0)).const_mul c1).const_add c0).fun_add ((((((hasDerivAt_id' _).mul_const i0).log (by positivity)).const_mul (-v0)).fun_pow 2).const_mul c2)).add_const cC)).const_add a
  rw [hder.deriv]
  field_simp
  ring

end TransitTimeAndTheReciprocalCurrent
